import Mathlib

/-!
# Growth rate of ripples on a film fed by gas diffusion

A film grows from one dilute precursor that diffuses through a stagnant, isothermal gas. The surface carries a small ripple of wavenumber q, with amplitude proportional to exp(st). The gas field is taken as stationary, the ripple is treated to first order, and its growth rate s is taken for q·d ≫ 1.

D is the gas diffusivity, and d is the height above the mean surface at which the concentration is held at cinf. For the flat film, cs is the concentration at the surface and G the concentration gradient dc/dz, with z pointing into the gas. The surface consumes k·c molecules per area and time, where c is the local concentration. V is the growth rate of the flat film in thickness per time. Surface diffusion alone changes the ripple at the rate −B·q⁴. The dimensionless wavenumber is u = D·q/k.
-/

open Real

namespace GrowthRateOfRipplesOnA

/-- With surface concentration cs = cinf/(1 + k·d/D) and gradient G = k·cs/D, the linear concentration profile over a flat film takes the value cinf at height d. -/
theorem flat_film_concentration_at_layer_top (k D d cinf cs G : ℝ) (hk : 0 < k) (hD : 0 < D) (hd : 0 < d) (hcinf : 0 < cinf)
    (ecs : cs = cinf / (1 + k * d / D)) (eG : G = k * cs / D) :
    cs + G * d = cinf := by
  subst eG ecs
  field_simp

/-- At the wavenumber q = k·u/D, the ripple growth rate V·k·q/(k + D·q) − B·q⁴ equals (V·k/D)·(u/(1 + u) − b·u⁴), with the smoothing parameter b = B·k³/(V·D³). -/
theorem growth_rate_in_dimensionless_wavenumber (k D V B u : ℝ) (hk : 0 < k) (hD : 0 < D) (hV : 0 < V) (hB : 0 < B) (hu : 0 < u) :
    V * k * (k * u / D) / (k + D * (k * u / D)) - B * (k * u / D) ^ 4 = V * k / D * (u / (1 + u) - B * k ^ 3 / (V * D ^ 3) * u ^ 4) := by
  field_simp

/-- When the smoothing parameter b has the value 1/(4u³(1 + u)²), which is the condition for the fastest ripple, the growth rate in units of V·k/D, u/(1 + u) − b·u⁴, equals u(3 + 4u)/(4(1 + u)²). -/
theorem scaled_growth_rate_of_fastest_ripple (u : ℝ) (hu : 0 < u) :
    u / (1 + u) - u ^ 4 / (4 * u ^ 3 * (1 + u) ^ 2) = u * (3 + 4 * u) / (4 * (1 + u) ^ 2) := by
  field_simp
  ring

end GrowthRateOfRipplesOnA
